import Mathlib

/-!
# Response of the band bending at a free surface of n-type germanium

At a free surface of n-type germanium, the charge of surface states cancels that of a depletion layer. The premises are equilibrium, uniform fully ionized donors of density N, Boltzmann statistics, the depletion approximation, a constant density of surface states D, and no external field. The upward band bending V > 0, in volts, then obeys V + a√V = V₀, with a = √(2qεN)/(q²D), elementary charge q and permittivity ε. V₀ is the bending at which the surface Fermi level meets the neutrality level, and Δ = V₀ − V = a√V. Primes mark values after a parameter change.

In the theorems, s is a, s2 is a′, x is √V, y is √V′ and w is V₀. Thus x² + s·x is V₀, y² + s2·y is V₀′, s·x is Δ, and the positive root −s/2 + √(s²/4 + w) is √V.
-/

open Real

namespace ResponseOfTheBandBendingAt

/-- For positive √V, √V′, a and a′, with V₀ = V + a√V, V₀′ = V′ + a′√V′ and Δ = a√V, the bending changes by V′ − V = [V₀′ − V₀ − Δ·(a′ − a)/a] / [1 + a′/(√V + √V′)]. -/
theorem finite_change_of_band_bending (x y s s2 : ℝ) (hx : 0 < x) (hy : 0 < y) (hs : 0 < s) (hs2 : 0 < s2) :
    y ^ 2 - x ^ 2 = (y ^ 2 + s2 * y - (x ^ 2 + s * x) - s * x * (s2 - s) / s) / (1 + s2 / (x + y)) := by
  field_simp
  ring

/-- For positive a and V₀, the derivative of the bending V = (−a/2 + √(a²/4 + V₀))² with respect to V₀ at fixed a is 1/[1 + a/(2√V)], the denominators being assumed nonzero. -/
theorem derivative_of_band_bending_wrt_neutrality_bending (s w : ℝ) (hs : 0 < s) (hw : 0 < w)
    (hne : 1 + s / (2 * ((-s) / 2 + √(s ^ 2 / 4 + w))) ≠ 0)
    (hne1 : 2 * ((-s) / 2 + √(s ^ 2 / 4 + w)) ≠ 0) :
    deriv (fun w ↦ ((-s) / 2 + √(s ^ 2 / 4 + w)) ^ 2) w = 1 / (1 + s / (2 * ((-s) / 2 + √(s ^ 2 / 4 + w)))) := by
  have hder : HasDerivAt (fun w ↦ ((-s) / 2 + √(s ^ 2 / 4 + w)) ^ 2) _ w :=
    ((((hasDerivAt_id' _).const_add (s ^ 2 / 4)).sqrt (by positivity)).const_add ((-s) / 2)).fun_pow 2
  rw [hder.deriv]
  grind

end ResponseOfTheBandBendingAt
